import Mathlib

/-!
# Sensitivity of the write temperature of a resistive memory cell

A resistive memory cell stores its state in the positions of ions or vacancies. Retention loss at the storage temperature and writing at the write temperature are taken to be the same thermally activated process, sped up by heating alone, with a barrier and a rate prefactor that do not depend on temperature. Here t0 is the absolute storage temperature, k1 the Boltzmann constant, w1 the barrier energy per hop, and L1 the natural logarithm of the ratio of retention time to write time. The absolute write temperature that gives this ratio is Tf = t0 / (1 − k1·t0·L1/w1). The theorems give its partial derivatives with respect to t0, w1 and L1.
-/

open Real

namespace SensitivityOfTheWriteTemperatureOf

/-- At fixed barrier and fixed retention-to-write ratio, the derivative of the write temperature with respect to the storage temperature is the square of the ratio of write temperature to storage temperature. -/
theorem deriv_write_temperature_wrt_storage_temperature (t0 k1 w1 L1 Tf : ℝ) (ht0 : 0 < t0) (hk1 : 0 < k1) (hw1 : 0 < w1) (hL1 : 0 < L1)
    (hne : 1 - k1 * t0 * L1 / w1 ≠ 0) (eTf : Tf = t0 / (1 - k1 * t0 * L1 / w1)) :
    deriv (fun t0 ↦ t0 / (1 - k1 * t0 * L1 / w1)) t0 = (Tf / t0) ^ 2 := by
  subst eTf
  have hder : HasDerivAt (fun t0 ↦ t0 / (1 - k1 * t0 * L1 / w1)) _ t0 :=
    (hasDerivAt_id' _).fun_div (((((hasDerivAt_id' _).const_mul k1).mul_const L1).div_const w1).const_sub 1) hne
  rw [hder.deriv]
  field_simp
  ring

/-- At fixed storage temperature and fixed retention-to-write ratio, the derivative of the write temperature with respect to the barrier energy is −k1·Tf²·L1/w1². -/
theorem deriv_write_temperature_wrt_barrier (t0 k1 w1 L1 Tf : ℝ) (ht0 : 0 < t0) (hk1 : 0 < k1) (hw1 : 0 < w1) (hL1 : 0 < L1)
    (hne : 1 - k1 * t0 * L1 / w1 ≠ 0) (eTf : Tf = t0 / (1 - k1 * t0 * L1 / w1)) :
    deriv (fun w1 ↦ t0 / (1 - k1 * t0 * L1 / w1)) w1 = (-k1) * Tf ^ 2 * L1 / w1 ^ 2 := by
  subst eTf
  have hder : HasDerivAt (fun w1 ↦ t0 / (1 - k1 * t0 * L1 / w1)) _ w1 :=
    (hasDerivAt_const _ t0).fun_div (((hasDerivAt_const _ (k1 * t0 * L1)).fun_div (hasDerivAt_id' _) (by positivity)).const_sub 1) hne
  rw [hder.deriv]
  field_simp
  ring

/-- At fixed storage temperature and fixed barrier, the derivative of the write temperature with respect to the logarithm of the retention-to-write ratio is k1·Tf²/w1. -/
theorem deriv_write_temperature_wrt_log_ratio (t0 k1 w1 L1 Tf : ℝ) (ht0 : 0 < t0) (hk1 : 0 < k1) (hw1 : 0 < w1) (hL1 : 0 < L1)
    (hne : 1 - k1 * t0 * L1 / w1 ≠ 0) (eTf : Tf = t0 / (1 - k1 * t0 * L1 / w1)) :
    deriv (fun L1 ↦ t0 / (1 - k1 * t0 * L1 / w1)) L1 = k1 * Tf ^ 2 / w1 := by
  subst eTf
  have hder : HasDerivAt (fun L1 ↦ t0 / (1 - k1 * t0 * L1 / w1)) _ L1 :=
    (hasDerivAt_const _ t0).fun_div ((((hasDerivAt_id' _).const_mul (k1 * t0)).div_const w1).const_sub 1) hne
  rw [hder.deriv]
  field_simp
  ring

end SensitivityOfTheWriteTemperatureOf
